import Mathlib

/-!
# Response function and angular weight in the second-order van der Waals density functional for two jellium sheets

To second order in S = 1 − 1/ε, with ε the dielectric operator, the nonlocal correlation energy of the van der Waals density functional is an integral over imaginary frequency of a sum over pairs of wave vectors. Each pair carries the weight 1 − cos²θ, where θ is the angle between the two vectors.

The system consists of two parallel jellium sheets with constant electron density and a local free-electron response, in Hartree atomic units. Here x > 0 is the magnitude of the imaginary frequency ω = ix and y > 0 is the plasma frequency, so that ε = 1 + y²/x² inside a sheet. The sheets are uniform in their plane, so S couples only wave vectors with the same in-plane part, whose length is k. The components of these two wave vectors normal to the sheets are qa and qb.
-/

open Real

namespace ResponseFunctionAndAngularWeightIn

/-- For the free-electron dielectric function ε = 1 + y²/x², with positive plasma frequency y and imaginary frequency ix with x > 0, the response S = 1 − 1/ε equals y²/(x² + y²). -/
theorem free_electron_response_at_imaginary_frequency (x y : ℝ) (hx : 0 < x) (hy : 0 < y) :
    1 - 1 / (1 + y ^ 2 / x ^ 2) = y ^ 2 / (x ^ 2 + y ^ 2) := by
  field_simp
  ring

/-- For two wave vectors with the same in-plane part of length k > 0 and normal components qa and qb, one minus the squared cosine of the angle between them equals k²(qa − qb)² divided by the product of their squared lengths, (k² + qa²)(k² + qb²). -/
theorem angular_weight_for_equal_in_plane_wave_vectors (k qa qb : ℝ) (hk : 0 < k) (hne : (k ^ 2 + qa ^ 2) * (k ^ 2 + qb ^ 2) ≠ 0) :
    1 - (k ^ 2 + qa * qb) ^ 2 / ((k ^ 2 + qa ^ 2) * (k ^ 2 + qb ^ 2)) = k ^ 2 * (qa - qb) ^ 2 / ((k ^ 2 + qa ^ 2) * (k ^ 2 + qb ^ 2)) := by
  field_simp
  ring

end ResponseFunctionAndAngularWeightIn
